import Mathlib

/-!
# Length and velocity forms of the dipole amplitude: charge scaling and a model of H⁻ photodetachment

Atomic units are used. For a transition at nuclear charge Z, with t = 1/Z, the transition energy is Z²(o0 + o1·t + …), the dipole element is (d0 + d1·t + …)/Z, and the oscillator strength is 2·energy·element².

In a model of H⁻ photodetachment, an electron passes from a single exponential orbital e^(−sr) to a free p wave of momentum k. The photon energy is ω = (κ² + k²)/2, where κ²/2 is the detachment energy. The length and velocity amplitudes, without common factors, are taken as m_L = 8sk/(s² + k²)³ and m_V = 2sk/[ω(s² + k²)²]. Each cross section is proportional to ωk·m².

Here lL is m_L, lV is ω·m_V, u = k²/s² and Y = κ²/s². The symbol y means κ in the amplitude difference but κ/s in the amplitude ratio. All parameters are assumed positive.
-/

open Real

namespace LengthAndVelocityFormsOfThe

/-- The oscillator strength 2(o0 + o1·t)(d0 + d1·t)², formed from the energy and dipole element to first order in t = 1/Z, has derivative 2·o1·d0² + 4·o0·d0·d1 with respect to t at t = 0. -/
theorem oscillator_strength_first_order_coefficient_in_inverse_charge (o0 o1 d0 d1 : ℝ) (ho0 : 0 < o0) (ho1 : 0 < o1) (hd0 : 0 < d0) (hd1 : 0 < d1) :
    deriv (fun t ↦ 2 * (o0 + o1 * t) * (d0 + d1 * t) ^ 2) 0 = 2 * o1 * d0 ^ 2 + 4 * o0 * d0 * d1 := by
  have hder : HasDerivAt (fun t ↦ 2 * (o0 + o1 * t) * (d0 + d1 * t) ^ 2) _ 0 :=
    ((((hasDerivAt_id' _).const_mul o1).const_add o0).const_mul 2).fun_mul ((((hasDerivAt_id' _).const_mul d1).const_add d0).fun_pow 2)
  rw [hder.deriv]
  ring

/-- For a single exponential, with y = κ, the difference ω(m_L − m_V) equals 4sk(κ² − s²)/(s² + k²)³ + 2sk/(s² + k²)². -/
theorem length_minus_velocity_amplitude (s k y lL lV : ℝ) (hs : 0 < s) (hk : 0 < k) (hy : 0 < y)
    (elL : lL = 8 * s * k / (s ^ 2 + k ^ 2) ^ 3) (elV : lV = 2 * s * k / (s ^ 2 + k ^ 2) ^ 2) :
    (y ^ 2 + k ^ 2) * lL / 2 - lV = 4 * s * k * (y ^ 2 - s ^ 2) / (s ^ 2 + k ^ 2) ^ 3 + 2 * s * k / (s ^ 2 + k ^ 2) ^ 2 := by
  subst elV elL
  field_simp
  ring

/-- For a single exponential, with k = s√u and y = κ/s, the ratio m_V/m_L equals (1 + u)/[2(y² + u)]. -/
theorem velocity_to_length_amplitude_ratio (s y u : ℝ) (hs : 0 < s) (hy : 0 < y) (hu : 0 < u) :
    2 * s * (s * √u) / (s ^ 2 + (s * √u) ^ 2) ^ 2 / (((y * s) ^ 2 + (s * √u) ^ 2) / 2) / (8 * s * (s * √u) / (s ^ 2 + (s * √u) ^ 2) ^ 3) = (1 + u) / (2 * (y ^ 2 + u)) := by
  field_simp
  rw [Real.sq_sqrt (by positivity)]
  ring

/-- For a single exponential, the length-form cross-section factor ωk·m_L², multiplied by s⁵/32, equals u^(3/2)(Y + u)/(1 + u)⁶. -/
theorem length_cross_section_line_shape (s u Y : ℝ) (hs : 0 < s) (hu : 0 < u) (hY : 0 < Y) :
    (Y * s ^ 2 + (s * √u) ^ 2) * (s * √u) * (8 * s * (s * √u) / (s ^ 2 + (s * √u) ^ 2) ^ 3) ^ 2 * s ^ 5 / 64 = (√u) ^ 3 * (Y + u) / (1 + u) ^ 6 := by
  field_simp
  rw [Real.sq_sqrt (by positivity)]
  ring

/-- For a single exponential, the velocity-form cross-section factor ωk·m_V², multiplied by s⁵/8, equals u^(3/2)/[(Y + u)(1 + u)⁴]. -/
theorem velocity_cross_section_line_shape (s u Y : ℝ) (hs : 0 < s) (hu : 0 < u) (hY : 0 < Y) :
    s * √u * (2 * s * (s * √u) / (s ^ 2 + (s * √u) ^ 2) ^ 2) ^ 2 / (Y * s ^ 2 + (s * √u) ^ 2) * s ^ 5 / 4 = (√u) ^ 3 / ((Y + u) * (1 + u) ^ 4) := by
  field_simp
  rw [Real.sq_sqrt (by positivity)]
  ring

end LengthAndVelocityFormsOfThe
